import Mathlib

/-!
# Passivation of interface silicon bonds by molecular hydrogen

Silicon atoms at an oxide interface are independent sites, each with a bond either open or closed by hydrogen. H₂ closes an open site at rate a, releasing an H atom; a closed site loses its hydrogen at rate d. Released atoms are removed before they react again. At constant temperature and H₂ concentration, f is the expected open fraction at time t, f0 its starting value and lam = a + d the relaxation rate.

For the temperature dependence, th = k_BT, and E1 and E2 are the activation energies of closing and dissociation. The prefactors, the gas pressure and the dissolved fraction of the ideal H₂ gas are constant. A0 is the constant factor in d/a = A0·th·exp(−(E2 − E1)/th) or, with a different value, in a = (A0/th)·exp(−E1/th).
-/

open Real

namespace PassivationOfInterfaceSiliconBondsBy

/-- The time derivative of the exponentially relaxing open fraction equals the opening flux d(1 − f) minus the closing flux af. -/
theorem open_fraction_satisfies_rate_equation (a d t f0 lam f : ℝ) (ha : 0 < a) (hd : 0 < d) (ht : 0 < t) (hf0 : 0 < f0)
    (elam : lam = a + d) (ef : f = d / lam + (f0 - d / lam) * exp ((-lam) * t)) :
    deriv (fun t ↦ d / (a + d) + (f0 - d / (a + d)) * exp ((-(a + d)) * t)) t = d * (1 - f) - a * f := by
  subst ef elam
  have hder : HasDerivAt (fun t ↦ d / (a + d) + (f0 - d / (a + d)) * exp ((-(a + d)) * t)) _ t :=
    (((hasDerivAt_id' _).const_mul (-(a + d))).exp.const_mul (f0 - d / (a + d))).const_add (d / (a + d))
  rw [hder.deriv]
  field_simp
  ring

/-- At time zero, the expression for the open fraction equals the starting value f0. -/
theorem open_fraction_at_time_zero (a d f0 : ℝ) (ha : 0 < a) (hd : 0 < d) (hf0 : 0 < f0) :
    d / (a + d) + (f0 - d / (a + d)) * exp ((-(a + d)) * 0) = f0 := by
  norm_num

/-- The mean open time 1/a, divided by the sum of the mean open and closed times, equals the stationary open fraction d/(d + a). -/
theorem open_time_share_eq_stationary_open_fraction (a d : ℝ) (ha : 0 < a) (hd : 0 < d) :
    1 / a / (1 / a + 1 / d) = d / (d + a) := by
  field_simp

/-- At the stationary open fraction d/(d + a), the dissociation flux per site is ad/(a + d). -/
theorem stationary_dissociation_flux_per_site (a d : ℝ) (ha : 0 < a) (hd : 0 < d) :
    d * (1 - d / (d + a)) = a * d / (a + d) := by
  field_simp
  ring

/-- At constant pressure, the logarithm of the stationary ratio of open to closed sites has the derivative 1/th + (E2 − E1)/th² with respect to th. -/
theorem deriv_log_stationary_open_to_closed_ratio (th E1 E2 A0 : ℝ) (hth : 0 < th) (hE1 : 0 < E1) (hE2 : 0 < E2) (hA0 : 0 < A0) :
    deriv (fun th ↦ log (A0 * th * exp ((-(E2 - E1)) / th))) th = 1 / th + (E2 - E1) / th ^ 2 := by
  have hder : HasDerivAt (fun th ↦ log (A0 * th * exp ((-(E2 - E1)) / th))) _ th :=
    (((hasDerivAt_id' _).const_mul A0).fun_mul ((hasDerivAt_const _ (-(E2 - E1))).fun_div (hasDerivAt_id' _) (by positivity)).exp).log (by positivity)
  rw [hder.deriv]
  field_simp
  ring

/-- At constant pressure, the logarithm of the closing rate a has the derivative −1/th + E1/th² with respect to th. -/
theorem deriv_log_closing_rate (th E1 A0 : ℝ) (hth : 0 < th) (hE1 : 0 < E1) (hA0 : 0 < A0) :
    deriv (fun th ↦ log (A0 / th * exp ((-E1) / th))) th = (-1) / th + E1 / th ^ 2 := by
  have hder : HasDerivAt (fun th ↦ log (A0 / th * exp ((-E1) / th))) _ th :=
    (((hasDerivAt_const _ A0).fun_div (hasDerivAt_id' _) (by positivity)).fun_mul ((hasDerivAt_const _ (-E1)).fun_div (hasDerivAt_id' _) (by positivity)).exp).log (by positivity)
  rw [hder.deriv]
  field_simp
  ring

/-- With the closing rate set to zero, the expression for the open fraction becomes 1 − (1 − f0)·exp(−dt). -/
theorem open_fraction_without_molecular_hydrogen (d t f0 : ℝ) (hd : 0 < d) (ht : 0 < t) (hf0 : 0 < f0) (hne : 0 + d ≠ 0) :
    d / (0 + d) + (f0 - d / (0 + d)) * exp ((-(0 + d)) * t) = 1 - (1 - f0) * exp ((-d) * t) := by
  field_simp
  ring

end PassivationOfInterfaceSiliconBondsBy
